import Mathlib

/-!
# Dissociation of F₂ in equilibrium: mass action and response coefficients

Pure fluorine is treated as an ideal gas mixture in chemical equilibrium, F₂ ⇌ 2F, at a single temperature T. The variable a is the fraction of the supplied molecules that have split into atoms. Ps is the total pressure divided by the standard pressure of 1 bar, and Ks is the equilibrium constant K_p. In units of the standard pressure, the partial pressures are 2·a·Ps/(1 + a) for F and (1 − a)·Ps/(1 + a) for F₂. The law of mass action sets Ks equal to the square of the first divided by the second, with the solution a = √(Ks/(Ks + 4·Ps)). In a sealed rigid vessel the pressure depends on T and a, and the equilibrium condition becomes a²/(1 − a) = B, where B is proportional to Ks/T.
-/

open Real

namespace DissociationOfFInEquilibriumMass

/-- The square of the partial pressure of F divided by the partial pressure of F₂, both in units of the standard pressure, equals 4·a²·Ps/(1 − a²). -/
theorem mass_action_quotient_in_dissociated_fraction (Ps a : ℝ) (hPs : 0 < Ps) (ha : 0 < a) (hne : (1 - a) * Ps / (1 + a) ≠ 0)
    (hne1 : 1 - a ^ 2 ≠ 0) :
    (2 * a * Ps / (1 + a)) ^ 2 / ((1 - a) * Ps / (1 + a)) = 4 * a ^ 2 * Ps / (1 - a ^ 2) := by
  grind

/-- At half dissociation, a = 1/2, the mass-action quotient equals 4·Ps/3. -/
theorem mass_action_quotient_at_half_dissociation (Ps : ℝ) (hPs : 0 < Ps) (hne : 1 - (1 / 2) ^ 2 ≠ 0) :
    4 * (1 / 2) ^ 2 * Ps / (1 - (1 / 2) ^ 2) = 4 * Ps / 3 := by
  ring

/-- At fixed pressure, Ks times the derivative of the dissociated fraction a = √(Ks/(Ks + 4·Ps)) with respect to Ks equals a·(1 − a²)/2. -/
theorem dissociated_fraction_response_to_equilibrium_constant (Ks Ps : ℝ) (hKs : 0 < Ks) (hPs : 0 < Ps) :
    Ks * deriv (fun Ks ↦ √(Ks / (Ks + 4 * Ps))) Ks = √(Ks / (Ks + 4 * Ps)) * (1 - Ks / (Ks + 4 * Ps)) / 2 := by
  have hder : HasDerivAt (fun Ks ↦ √(Ks / (Ks + 4 * Ps))) _ Ks :=
    ((hasDerivAt_id' _).fun_div ((hasDerivAt_id' _).add_const (4 * Ps)) (by positivity)).sqrt (by positivity)
  rw [hder.deriv]
  grind

/-- At fixed equilibrium constant, Ps times the derivative of the dissociated fraction a = √(Ks/(Ks + 4·Ps)) with respect to Ps equals −a·(1 − a²)/2. -/
theorem dissociated_fraction_response_to_pressure (Ks Ps : ℝ) (hKs : 0 < Ks) (hPs : 0 < Ps) :
    Ps * deriv (fun Ps ↦ √(Ks / (Ks + 4 * Ps))) Ps = (-√(Ks / (Ks + 4 * Ps))) * (1 - Ks / (Ks + 4 * Ps)) / 2 := by
  have hder : HasDerivAt (fun Ps ↦ √(Ks / (Ks + 4 * Ps))) _ Ps :=
    ((hasDerivAt_const _ Ks).fun_div (((hasDerivAt_id' _).const_mul 4).const_add Ks) (by positivity)).sqrt (by positivity)
  rw [hder.deriv]
  grind

/-- The logarithm of a²/(1 − a), the left side of the equilibrium condition in a sealed vessel, has the derivative (2 − a)/(a·(1 − a)) with respect to a. -/
theorem log_derivative_of_sealed_vessel_quotient (a : ℝ) (ha : 0 < a) (hne : 1 - a ≠ 0) (hne1 : a * (1 - a) ≠ 0) :
    deriv (fun a ↦ log (a ^ 2 / (1 - a))) a = (2 - a) / (a * (1 - a)) := by
  have hder : HasDerivAt (fun a ↦ log (a ^ 2 / (1 - a))) _ a :=
    (((hasDerivAt_id' _).fun_pow 2).fun_div ((hasDerivAt_id' _).const_sub 1) hne).log (by positivity)
  rw [hder.deriv]
  field_simp
  ring

/-- The sealed-vessel coefficient a·(1 − a)/(2 − a), which stands for da/d(ln B), divided by the fixed-pressure coefficient a·(1 − a²)/2, which stands for da/d(ln Ks), equals 2/(2 + a − a²). -/
theorem ratio_of_sealed_vessel_to_fixed_pressure_coefficient (a : ℝ) (ha : 0 < a) (hne : a * (1 - a ^ 2) / 2 ≠ 0) (hne1 : 2 - a ≠ 0)
    (hne2 : 2 + a - a ^ 2 ≠ 0) :
    a * (1 - a) / (2 - a) / (a * (1 - a ^ 2) / 2) = 2 / (2 + a - a ^ 2) := by
  grind

end DissociationOfFInEquilibriumMass
